import Mathlib

/-!
# Dissolved silicon in a phosphoric acid bath with steady bleed

A well-mixed bath of hot phosphoric acid strips silicon nitride, which releases silicon into the liquid at a constant rate G (mass per time). Liquid is drained at the constant volume flow q and replaced at the same flow by silicon-free acid, so the liquid volume V stays constant. Silicon leaves only with the drained liquid, and none precipitates or deposits below saturation. Concentrations are masses of dissolved silicon per volume of bath liquid: Ci at the start, Ct at time t, and Cs at saturation. Temperature and acid composition are held constant, and Cs with them.
-/

open Real

namespace DissolvedSiliconInAPhosphoricAcid

/-- The concentration G/q + (Ci − G/q)·exp(−qt/V) satisfies the silicon balance of the bath: V times its time derivative equals the release rate G minus the rate q·Ct at which the bleed removes silicon. -/
theorem concentration_satisfies_silicon_balance (G q V Ci t Ct : ℝ) (hG : 0 < G) (hq : 0 < q) (hV : 0 < V) (hCi : 0 < Ci) (ht : 0 < t)
    (eCt : Ct = G / q + (Ci - G / q) * exp ((-q) * t / V)) :
    V * deriv (fun t ↦ G / q + (Ci - G / q) * exp ((-q) * t / V)) t = G - q * Ct := by
  subst eCt
  have hder : HasDerivAt (fun t ↦ G / q + (Ci - G / q) * exp ((-q) * t / V)) _ t :=
    ((((hasDerivAt_id' _).const_mul (-q)).div_const V).exp.const_mul (Ci - G / q)).const_add (G / q)
  rw [hder.deriv]
  field_simp
  ring

/-- At time zero, the formula for the concentration gives the starting value Ci. -/
theorem concentration_at_time_zero_eq_initial (G q V Ci : ℝ) (hG : 0 < G) (hq : 0 < q) (hV : 0 < V) (hCi : 0 < Ci) :
    G / q + (Ci - G / q) * exp ((-q) * 0 / V) = Ci := by
  norm_num

/-- The distance to saturation Cs − Ct is a weighted sum of Cs − G/q and the initial distance Cs − Ci. The weights are 1 − exp(−qt/V) and exp(−qt/V). -/
theorem distance_to_saturation_eq_weighted_sum (G q V Ci Cs t Ct : ℝ) (hG : 0 < G) (hq : 0 < q) (hV : 0 < V) (hCi : 0 < Ci)
    (hCs : 0 < Cs) (ht : 0 < t) (eCt : Ct = G / q + (Ci - G / q) * exp ((-q) * t / V)) :
    Cs - Ct = (Cs - G / q) * (1 - exp ((-q) * t / V)) + (Cs - Ci) * exp ((-q) * t / V) := by
  subst eCt
  ring

end DissolvedSiliconInAPhosphoricAcid
